import Mathlib

/-!
# Keane's isothermal equation of state and its Murnaghan case

A solid is compressed hydrostatically at constant temperature from the volume V₀ at zero pressure to the volume V. Its isothermal bulk modulus K has the value K₀ at zero pressure. The premise is that the pressure derivative of K obeys dK/dP = n + (m − n)·K₀/K, where m is its value at zero pressure and n its limit at infinite pressure. The variable x = ln(V₀/V) is positive in compression, and kap = K/K₀ is the scaled bulk modulus. Keane's equation of state, which follows from this premise, reads P/K₀ = (m/n²)(exp(n·x) − 1) − ((m − n)/n)·x.
-/

open Real

namespace KeaneSIsothermalEquationOfState

/-- In compression, the scaled bulk modulus kap = 1 + (m/n)(exp(n·x) − 1) satisfies the linear differential equation d(kap)/dx = n·kap + m − n. -/
theorem keane_bulk_modulus_satisfies_linear_ode (x m n kap : ℝ) (hx : 0 < x) (hm : 0 < m) (hn : 0 < n)
    (ekap : kap = 1 + m / n * (exp (n * x) - 1)) :
    deriv (fun x ↦ 1 + m / n * (exp (n * x) - 1)) x = n * kap + m - n := by
  subst ekap
  have hder : HasDerivAt (fun x ↦ 1 + m / n * (exp (n * x) - 1)) _ x :=
    ((((hasDerivAt_id' _).const_mul n).exp.sub_const 1).const_mul (m / n)).const_add 1
  rw [hder.deriv]
  field_simp
  ring

/-- When n equals m, Keane's expression for P/K₀ reduces to Murnaghan's, (exp(m·x) − 1)/m. -/
theorem keane_pressure_reduces_to_murnaghan (x m : ℝ) (hx : 0 < x) (hm : 0 < m) :
    m / m ^ 2 * (exp (m * x) - 1) - (m - m) / m * x = (exp (m * x) - 1) / m := by
  field_simp
  ring

end KeaneSIsothermalEquationOfState
